import Mathlib

/-!
# Entropy and work of forming a cavity in a solvent with Gaussian density fluctuations

A hard solute excludes solvent centres from a fixed volume v at temperature T; units have k_B = 1. The solvent has number density ρ, and its occupancy of v is taken as continuous and Gaussian with variance σ². The excess chemical potential is then T(A + L), where A = (ρv)²/(2σ²) and L = ln(2πσ²)/2. Temperature derivatives are taken along an isobar.

In the first theorem, ρ = r0·exp(−b0·T − b1·T²/2), so the thermal expansivity is α = b0 + b1·T, and σ² = s2·exp(ll·T). Thus r0 and s2 are the density and variance extrapolated to T = 0, and ll is the constant λ = ∂ln σ²/∂T.

In the second, r0 is the density at T, kap is the isothermal compressibility, and σ² = r0²·v·T·kap is assumed, as for regions much larger than the correlation length. All variables except ll are positive.
-/

open Real

namespace EntropyAndWorkOfFormingA

/-- For an expansivity α linear in T and a constant λ, the excess entropy −∂[T(A + L)]/∂T equals A[(2α + λ)T − 1] − L − λT/2. -/
theorem excess_entropy_along_isobar (s2 T r0 v b0 b1 ll : ℝ) (hs2 : 0 < s2) (hT : 0 < T) (hr0 : 0 < r0) (hv : 0 < v)
    (hb0 : 0 < b0) (hb1 : 0 < b1) :
    -deriv (fun T ↦ T * ((r0 * exp ((-b0) * T - b1 * T ^ 2 / 2) * v) ^ 2 / (2 * s2 * exp (ll * T)) + log (2 * π * s2 * exp (ll * T)) / 2)) T = (r0 * exp ((-b0) * T - b1 * T ^ 2 / 2) * v) ^ 2 / (2 * s2 * exp (ll * T)) * ((2 * (b0 + b1 * T) + ll) * T - 1) - log (2 * π * s2 * exp (ll * T)) / 2 - ll * T / 2 := by
  have hder : HasDerivAt (fun T ↦ T * ((r0 * exp ((-b0) * T - b1 * T ^ 2 / 2) * v) ^ 2 / (2 * s2 * exp (ll * T)) + log (2 * π * s2 * exp (ll * T)) / 2)) _ T :=
    (hasDerivAt_id' _).fun_mul ((((((((hasDerivAt_id' _).const_mul (-b0)).fun_sub ((((hasDerivAt_id' _).fun_pow 2).const_mul b1).div_const 2)).exp.const_mul r0).mul_const v).fun_pow 2).fun_div (((hasDerivAt_id' _).const_mul ll).exp.const_mul (2 * s2)) (by positivity)).fun_add (((((hasDerivAt_id' _).const_mul ll).exp.const_mul (2 * π * s2)).log (by positivity)).div_const 2))
  rw [hder.deriv]
  field_simp
  ring

/-- With the variance σ² = r0²·v·T·kap, the work term T·A of the excess chemical potential equals v/(2·kap), the excluded volume divided by twice the isothermal compressibility. -/
theorem cavity_work_eq_volume_div_twice_compressibility (T r0 v kap : ℝ) (hT : 0 < T) (hr0 : 0 < r0) (hv : 0 < v) (hkap : 0 < kap) :
    T * (r0 * v) ^ 2 / (2 * (r0 ^ 2 * v * T * kap)) = v / (2 * kap) := by
  field_simp

end EntropyAndWorkOfFormingA
